import Mathlib

/-!
# Flux dependence of H-atom recombination on a surface

Hydrogen atoms strike a surface with equivalent sites, each holding at most one atom. An atom hitting an empty site sticks with probability sa; one hitting a filled site abstracts the adsorbed atom with probability pa, and the H₂ leaves. Adsorbed atoms also desorb singly, but do not react with each other, and H₂ does not adsorb. In steady state, the net number of H atoms lost from the gas per incident atom is the recombination probability γ = 2·sa·pa/(sa + pa + κ), where κ is the site density times the desorption rate constant, divided by the incident flux.

In the first theorem, f is the flux and ka is the site density times the desorption rate constant, so κ = ka/f. In the second, ka is κ itself, at the flux before doubling.
-/

open Real

namespace FluxDependenceOfHAtomRecombination

/-- The logarithmic derivative of the recombination probability with respect to the logarithm of the flux, d ln γ / d ln f, equals κ/(sa + pa + κ) with κ = ka/f. The sticking and abstraction probabilities and ka are held fixed. -/
theorem flux_sensitivity_of_recombination_probability (sa pa ka f : ℝ) (hsa : 0 < sa) (hpa : 0 < pa) (hka : 0 < ka) (hf : 0 < f) :
    f * deriv (fun f ↦ log (2 * sa * pa / (sa + pa + ka / f))) f = ka / f / (sa + pa + ka / f) := by
  have hder : HasDerivAt (fun f ↦ log (2 * sa * pa / (sa + pa + ka / f))) _ f :=
    ((hasDerivAt_const _ (2 * sa * pa)).fun_div (((hasDerivAt_const _ ka).fun_div (hasDerivAt_id' _) (by positivity)).const_add (sa + pa)) (by positivity)).log (by positivity)
  rw [hder.deriv]
  field_simp
  ring

/-- The factor by which γ changes when the flux is doubled, written with the desorption term's share of sa + pa + ka, equals an expression in the shares of sticking and abstraction. -/
theorem flux_doubling_factor_eq_sticking_abstraction_form (sa pa ka : ℝ) (hsa : 0 < sa) (hpa : 0 < pa) (hka : 0 < ka)
    (hne : 1 - ka / (2 * (sa + pa + ka)) ≠ 0) :
    1 / (1 - ka / (2 * (sa + pa + ka))) = 2 / (1 + sa / (sa + pa + ka) + pa / (sa + pa + ka)) := by
  grind

end FluxDependenceOfHAtomRecombination
